import Mathlib

/-!
# Velocity Verlet: reversibility, oscillator invariant and Richardson extrapolation

A classical coordinate x with momentum p and mass ms takes velocity Verlet steps of length hs in the potential U = ks·x²/2 + gq·x⁴/4. Uzero and Unew are dU/dx at x and at the next position xnew; pplus and pminus are the half-step momenta after and before x; pnew is the next momentum, xold the previous position, and xback the position after a step −hs from (xnew, pnew).

For a harmonic oscillator of angular frequency ws, z = ws·hs, y is the previous position, and the next position is xrec (from the three-term recurrence) or xharm (from x and p).

A time average's step dependence is taken as Apoly = A0 + ca·hs² + cb·hs⁴, with zero-step limit A0 and higher orders dropped.

The theorems assume x, p, y, z, ms, ks, gq, ws, hs, A0, ca, cb positive.
-/

open Real

namespace VelocityVerletReversibilityOscillatorInvariantAnd

/-- In the quartic potential, a Verlet step hs followed by a step −hs returns the position to x. -/
theorem backward_step_restores_position (x p ms ks gq hs Uzero pplus xnew Unew pnew xback : ℝ) (hx : 0 < x) (hp : 0 < p)
    (hms : 0 < ms) (hks : 0 < ks) (hgq : 0 < gq) (hhs : 0 < hs)
    (eUzero : Uzero = ks * x + gq * x ^ 3) (epplus : pplus = p - hs * Uzero / 2)
    (exnew : xnew = x + hs * pplus / ms) (eUnew : Unew = ks * xnew + gq * xnew ^ 3)
    (epnew : pnew = pplus - hs * Unew / 2)
    (exback : xback = xnew - hs * (pnew + hs * Unew / 2) / ms) :
    xback = x := by
  subst exback epnew eUnew exnew epplus eUzero
  ring

/-- In the quartic potential, a Verlet step hs followed by a step −hs returns the momentum to p. -/
theorem backward_step_restores_momentum (x p ms ks gq hs Uzero pplus xnew Unew pnew xback : ℝ) (hx : 0 < x) (hp : 0 < p)
    (hms : 0 < ms) (hks : 0 < ks) (hgq : 0 < gq) (hhs : 0 < hs)
    (eUzero : Uzero = ks * x + gq * x ^ 3) (epplus : pplus = p - hs * Uzero / 2)
    (exnew : xnew = x + hs * pplus / ms) (eUnew : Unew = ks * xnew + gq * xnew ^ 3)
    (epnew : pnew = pplus - hs * Unew / 2)
    (exback : xback = xnew - hs * (pnew + hs * Unew / 2) / ms) :
    pnew + hs * Unew / 2 + hs * (ks * xback + gq * xback ^ 3) / 2 = p := by
  subst exback epnew eUnew exnew epplus eUzero
  ring

/-- In the quartic potential, the second difference of three successive Verlet positions equals −hs²/ms times dU/dx at the middle position. -/
theorem position_second_difference_recurrence (x p ms ks gq hs Uzero pplus xnew pminus xold : ℝ) (hx : 0 < x) (hp : 0 < p)
    (hms : 0 < ms) (hks : 0 < ks) (hgq : 0 < gq) (hhs : 0 < hs)
    (eUzero : Uzero = ks * x + gq * x ^ 3) (epplus : pplus = p - hs * Uzero / 2)
    (exnew : xnew = x + hs * pplus / ms) (epminus : pminus = p + hs * Uzero / 2)
    (exold : xold = x - hs * pminus / ms) :
    xnew - 2 * x + xold = (-hs ^ 2) * Uzero / ms := by
  subst exold epminus exnew epplus eUzero
  ring

/-- In the quartic potential, the whole-step momentum equals the mass times the central difference (xnew − xold)/(2·hs). -/
theorem momentum_eq_mass_times_central_difference (x p ms ks gq hs Uzero pplus xnew pminus xold : ℝ) (hx : 0 < x) (hp : 0 < p)
    (hms : 0 < ms) (hks : 0 < ks) (hgq : 0 < gq) (hhs : 0 < hs)
    (eUzero : Uzero = ks * x + gq * x ^ 3) (epplus : pplus = p - hs * Uzero / 2)
    (exnew : xnew = x + hs * pplus / ms) (epminus : pminus = p + hs * Uzero / 2)
    (exold : xold = x - hs * pminus / ms) :
    ms * (xnew - xold) / (2 * hs) = p := by
  subst exold epminus exnew epplus eUzero
  field_simp
  ring

/-- Under the oscillator recurrence xrec = (2 − z²)·x − y, the squared difference of two successive positions plus z² times their product is the same for the pair (x, xrec) as for the pair (y, x). -/
theorem oscillator_recurrence_preserves_quadratic_form (z x y xrec : ℝ) (hz : 0 < z) (hx : 0 < x) (hy : 0 < y)
    (exrec : xrec = (2 - z ^ 2) * x - y) :
    (xrec - x) ^ 2 + z ^ 2 * x * xrec = (x - y) ^ 2 + z ^ 2 * y * x := by
  subst exrec
  ring

/-- For one Verlet step of the oscillator, the quadratic form (xharm − x)² + ws²·hs²·x·xharm, multiplied by ms/(2·hs²), equals the modified energy p²/(2·ms) + ½·ms·ws²·x²·(1 − ws²·hs²/4). -/
theorem oscillator_quadratic_form_eq_modified_energy (x p ms ws hs xharm : ℝ) (hx : 0 < x) (hp : 0 < p) (hms : 0 < ms) (hws : 0 < ws)
    (hhs : 0 < hs) (exharm : xharm = (1 - ws ^ 2 * hs ^ 2 / 2) * x + hs * p / ms) :
    ms * ((xharm - x) ^ 2 + ws ^ 2 * hs ^ 2 * x * xharm) / (2 * hs ^ 2) = p ^ 2 / (2 * ms) + ms * ws ^ 2 * x ^ 2 * (1 - ws ^ 2 * hs ^ 2 / 4) / 2 := by
  subst exharm
  field_simp
  ring

/-- In the quartic potential, the product of the position and the preceding half-step momentum changes over one step by hs·(pplus²/ms − x·dU/dx). -/
theorem one_step_virial_identity (x p ms ks gq hs Uzero pminus pplus xnew : ℝ) (hx : 0 < x) (hp : 0 < p) (hms : 0 < ms)
    (hks : 0 < ks) (hgq : 0 < gq) (hhs : 0 < hs) (eUzero : Uzero = ks * x + gq * x ^ 3)
    (epminus : pminus = p + hs * Uzero / 2) (epplus : pplus = p - hs * Uzero / 2)
    (exnew : xnew = x + hs * pplus / ms) :
    xnew * pplus - x * pminus = hs * (pplus ^ 2 / ms - x * Uzero) := by
  subst exnew epplus epminus eUzero
  ring

/-- In the quartic potential, the mean of the squares of the two adjacent half-step momenta exceeds the squared whole-step momentum by hs²·(dU/dx)²/4. -/
theorem mean_square_of_half_step_momenta (x p ks gq hs Uzero pminus pplus : ℝ) (hx : 0 < x) (hp : 0 < p) (hks : 0 < ks)
    (hgq : 0 < gq) (hhs : 0 < hs) (eUzero : Uzero = ks * x + gq * x ^ 3)
    (epminus : pminus = p + hs * Uzero / 2) (epplus : pplus = p - hs * Uzero / 2) :
    (pplus ^ 2 + pminus ^ 2) / 2 = p ^ 2 + hs ^ 2 * Uzero ^ 2 / 4 := by
  subst epplus epminus eUzero
  ring

/-- In the quartic potential, a Verlet step −hs from (x, −p) reaches the same position xnew as a step hs from (x, p). -/
theorem reversing_step_and_momentum_keeps_next_position (x p ms ks gq hs Uzero pplus xnew : ℝ) (hx : 0 < x) (hp : 0 < p) (hms : 0 < ms)
    (hks : 0 < ks) (hgq : 0 < gq) (hhs : 0 < hs) (eUzero : Uzero = ks * x + gq * x ^ 3)
    (epplus : pplus = p - hs * Uzero / 2) (exnew : xnew = x + hs * pplus / ms) :
    x + (-hs) * ((-p) - (-hs) * (ks * x + gq * x ^ 3) / 2) / ms = xnew := by
  subst exnew epplus eUzero
  ring

/-- In the quartic potential, a Verlet step −hs from (x, −p) ends with momentum −pnew, the opposite of that after a step hs from (x, p). -/
theorem reversing_step_and_momentum_negates_next_momentum (x p ms ks gq hs Uzero pplus xnew Unew pnew : ℝ) (hx : 0 < x) (hp : 0 < p) (hms : 0 < ms)
    (hks : 0 < ks) (hgq : 0 < gq) (hhs : 0 < hs) (eUzero : Uzero = ks * x + gq * x ^ 3)
    (epplus : pplus = p - hs * Uzero / 2) (exnew : xnew = x + hs * pplus / ms)
    (eUnew : Unew = ks * xnew + gq * xnew ^ 3) (epnew : pnew = pplus - hs * Unew / 2) :
    (-p) - (-hs) * (ks * x + gq * x ^ 3) / 2 - (-hs) * (ks * (x + (-hs) * ((-p) - (-hs) * (ks * x + gq * x ^ 3) / 2) / ms) + gq * (x + (-hs) * ((-p) - (-hs) * (ks * x + gq * x ^ 3) / 2) / ms) ^ 3) / 2 = -pnew := by
  subst epnew eUnew exnew epplus eUzero
  ring

/-- For the polynomial A(h) = A0 + ca·h² + cb·h⁴, the Richardson combination (4·A(hs) − A(2·hs))/3 equals A0 − 4·cb·hs⁴. -/
theorem richardson_combination_cancels_quadratic_term (hs A0 ca cb Apoly : ℝ) (hhs : 0 < hs) (hA0 : 0 < A0) (hca : 0 < ca) (hcb : 0 < cb)
    (eApoly : Apoly = A0 + ca * hs ^ 2 + cb * hs ^ 4) :
    (4 * Apoly - (A0 + ca * (2 * hs) ^ 2 + cb * (2 * hs) ^ 4)) / 3 = A0 - 4 * cb * hs ^ 4 := by
  subst eApoly
  ring

end VelocityVerletReversibilityOscillatorInvariantAnd
